# CI without simultaneous excitations underbinds two non-interacting fragments whose nondegenerate ground states contain excitations

## States, energies and ground states

Two fragments A and B are so far apart that they don't interact. Each is described by configuration interaction (CI) in a space made of a reference state and some excitations. The question is whether a CI calculation on the pair, with excitations on only one fragment at a time, returns the sum of the two fragment energies.

A state is a complex vector over a finite index set, called `m` for fragment A and `n` for fragment B. The same letter `n` serves in definitions that apply to any system.

In Lean 4 with Mathlib:

```lean
import Mathlib

open Matrix
open scoped Kronecker

namespace TruncatedCISizeConsistency

noncomputable section

variable {m n : Type*} [Fintype m] [Fintype n]
```

States need not be normalised. For a matrix \(H\) and a state \(\psi\), write

\[
\mathcal E_H(\psi)=\operatorname{Re}\langle\psi|H|\psi\rangle .
\]

```lean
/-- The real part of the expectation value `⟨ψ|H|ψ⟩`. -/
def energy (H : Matrix n n ℂ) (ψ : n → ℂ) : ℝ := (star ψ ⬝ᵥ H *ᵥ ψ).re
```

The squared norm \(\|\psi\|^2=\sum_i|\psi_i|^2\) is called `weight`. The usual normalised expectation value is therefore \(\mathcal E_H(\psi)/\|\psi\|^2\) for \(\psi\neq0\).

```lean
/-- The squared norm of a state. -/
def weight (ψ : n → ℂ) : ℝ := ∑ i, Complex.normSq (ψ i)
```

The ground energy \(E\) in a set of states \(V\) is the attained minimum of that quotient. Without division, this says that \(E\|\psi\|^2\le\mathcal E_H(\psi)\) for every \(\psi\in V\), with equality for some nonzero \(\psi\in V\).

```lean
/-- `E` is the lowest energy per squared norm in `V`, attained by a nonzero state. -/
def IsGroundEnergy (H : Matrix n n ℂ) (V : Set (n → ℂ)) (E : ℝ) : Prop :=
  (∀ ψ ∈ V, E * weight ψ ≤ energy H ψ) ∧ ∃ ψ ∈ V, ψ ≠ 0 ∧ energy H ψ = E * weight ψ
```

The ground state \(\psi\) is nondegenerate if every state in \(V\) that attains \(E\) is a multiple of \(\psi\).

```lean
/-- `E` is the ground energy in `V`, and all states attaining it are multiples of `ψ`. -/
def IsNondegenerateGround (H : Matrix n n ℂ) (V : Set (n → ℂ)) (E : ℝ) (ψ : n → ℂ) : Prop :=
  IsGroundEnergy H V E ∧ ∀ φ ∈ V, energy H φ = E * weight φ → ∃ k : ℂ, φ = k • ψ
```

Hermiticity is not assumed. Hermitian matrices are the physical case, where \(\langle\psi|H|\psi\rangle\) is already real; for any other matrix, the real part selects the Hermitian part of \(H\).

## The fragment spaces and the truncated space of the pair

Fragment A has a reference \(a\) and a linear space \(X\) of excitations, and its CI space is \(V_A=\operatorname{span}(a)+X\). Fragment B has \(b\), \(Y\) and \(V_B=\operatorname{span}(b)+Y\) in the same way. The definition leaves normalisation and orthogonality to the later hypotheses.

```lean
/-- The fragment space `span(a) + X` of a reference and its excitations. -/
def fragmentSpace (a : n → ℂ) (X : Submodule ℂ (n → ℂ)) : Set (n → ℂ) :=
  {ψ | ∃ c : ℂ, ∃ x ∈ X, ψ = c • a + x}
```

A product state of the pair has components \((u\otimes v)_{ij}=u_iv_j\).

```lean
/-- The product state of two fragments. -/
def tensor (u : m → ℂ) (v : n → ℂ) : m × n → ℂ := fun p => u p.1 * v p.2
```

The truncated CI studied here allows only the reference product and excitations on one fragment while the other stays in its reference:

\[
\Psi=c\,a\otimes b+x\otimes b+a\otimes y,\qquad c\in\mathbb C,\ x\in X,\ y\in Y .
\]

```lean
/-- The state `c a⊗b + x⊗b + a⊗y`. -/
def ciState (a : m → ℂ) (b : n → ℂ) (c : ℂ) (x : m → ℂ) (y : n → ℂ) : m × n → ℂ :=
  c • tensor a b + tensor x b + tensor a y
```

These states form the truncated space of the pair.

```lean
/-- The truncated CI space `span(a⊗b) + X⊗b + a⊗Y`. -/
def ciSpace (a : m → ℂ) (b : n → ℂ) (X : Submodule ℂ (m → ℂ)) (Y : Submodule ℂ (n → ℂ)) :
    Set (m × n → ℂ) :=
  {Ψ | ∃ c : ℂ, ∃ x ∈ X, ∃ y ∈ Y, Ψ = ciState a b c x y}
```

Suppose the fragment ground states are \(\alpha a+x_0\) and \(\beta b+y_0\). Their product contains the simultaneous excitation \(x_0\otimes y_0\), which this space lacks when \(x_0\) and \(y_0\) are nonzero and orthogonal to their references.

The Hamiltonian is \(H=H_A\otimes1+1\otimes H_B\), with no interaction term.

```lean
/-- The Hamiltonian `H_A⊗1 + 1⊗H_B` of two fragments that do not interact. -/
def separated [DecidableEq m] [DecidableEq n] (HA : Matrix m m ℂ) (HB : Matrix n n ℂ) :
    Matrix (m × n) (m × n) ℂ :=
  HA ⊗ₖ (1 : Matrix n n ℂ) + (1 : Matrix m m ℂ) ⊗ₖ HB
```

Electrons are antisymmetrised across both fragments, and the reduction of their truncated CI space to this tensor space is a step that the hypotheses don't supply. CI with double excitations, for example, also contains configurations with one single excitation on each fragment.

## Norms and scaling

The inner product of a state with itself is its squared norm, because \(\overline{\psi_i}\psi_i=|\psi_i|^2\) for each component.

```lean
/-- The inner product of a state with itself is its squared norm. -/
theorem inner_self (ψ : n → ℂ) : star ψ ⬝ᵥ ψ = (weight ψ : ℂ) := by
  simp [weight, dotProduct, Complex.normSq_eq_conj_mul_self]
```

A nonzero state has at least one nonzero component, so its squared norm is a sum of nonnegative terms with one positive term.

```lean
/-- A nonzero state has positive squared norm. -/
theorem weight_pos {ψ : n → ℂ} (h : ψ ≠ 0) : 0 < weight ψ := by
  obtain ⟨i, hi⟩ := Function.ne_iff.mp h
  exact Finset.sum_pos' (fun _ _ => Complex.normSq_nonneg _)
    ⟨i, Finset.mem_univ i, Complex.normSq_pos.mpr hi⟩
```

Scaling a state by \(k\) gives

\[
\mathcal E_H(k\psi)=|k|^2\mathcal E_H(\psi),\qquad \|k\psi\|^2=|k|^2\|\psi\|^2 ,
\]

since the bra contributes \(\bar k\) and the ket contributes \(k\).

```lean
/-- Multiplying a state by `k` multiplies its energy and its squared norm by `|k|²`. -/
theorem scaling (H : Matrix n n ℂ) (k : ℂ) (ψ : n → ℂ) :
    energy H (k • ψ) = Complex.normSq k * energy H ψ ∧
      weight (k • ψ) = Complex.normSq k * weight ψ := by
  constructor
  · unfold energy
    rw [← Complex.re_ofReal_mul]
    refine congrArg Complex.re ?_
    simp only [star_smul, mulVec_smul, smul_dotProduct, dotProduct_smul, smul_eq_mul,
      Complex.normSq_eq_conj_mul_self, starRingEnd_apply]
    ring
  · simp [weight, Finset.mul_sum]
```

## The reference lies above the fragment ground energy

Let \(\|a\|=1\) and \(a\perp X\), and let \(\alpha a+x\) be the nondegenerate ground state of a fragment, with \(x\in X\) nonzero. The reference belongs to the fragment space, so \(E\le\mathcal E_H(a)\). If equality held, nondegeneracy would give

\[
a=k(\alpha a+x)
\]

for some \(k\). Taking the inner product with \(x\) yields \(0=k\|x\|^2\), hence \(k=0\) and \(a=0\), which contradicts \(\|a\|=1\). Therefore \(E<\mathcal E_H(a)\).

```lean
/-- If a nondegenerate ground state has a nonzero part `x` in the excitation space orthogonal
to the normalised reference, the reference lies strictly above the ground energy. -/
theorem reference_above_ground {H : Matrix n n ℂ} {a x : n → ℂ} {X : Submodule ℂ (n → ℂ)}
    {α : ℂ} {E : ℝ} (ha : weight a = 1) (hX : ∀ z ∈ X, star a ⬝ᵥ z = 0) (hx : x ∈ X)
    (hx0 : x ≠ 0) (h : IsNondegenerateGround H (fragmentSpace a X) E (α • a + x)) :
    E < energy H a := by
  have haV : a ∈ fragmentSpace a X := ⟨1, 0, X.zero_mem, by simp⟩
  have hle := h.1.1 a haV
  rw [ha, mul_one] at hle
  refine lt_of_le_of_ne hle fun heq => ?_
  obtain ⟨k, hk⟩ := h.2 a haV (by rw [ha, mul_one, heq])
  have hxa : star x ⬝ᵥ a = 0 := by rw [Matrix.star_dotProduct, hX x hx, star_zero]
  -- project the proportionality onto `x`
  have hp := congrArg (fun v => star x ⬝ᵥ v) hk
  simp only [dotProduct_smul, dotProduct_add, hxa, smul_eq_mul, mul_zero, zero_add,
    inner_self] at hp
  have hk0 : k = 0 := (mul_eq_zero.mp hp.symm).resolve_right
    (Complex.ofReal_ne_zero.mpr (weight_pos hx0).ne')
  rw [hk0, zero_smul] at hk
  rw [hk] at ha
  simp [weight] at ha
```

In the code, `hle` is the variational bound and `hk` the proportionality that equality would force. The projection onto \(x\) is `hp`.

## The energy of the pair splits into fragment terms

Take normalised references with \(a\perp x\) and \(b\perp y\). The three terms of \(\Psi\) are mutually orthogonal, so

\[
\|\Psi\|^2=|c|^2+\|x\|^2+\|y\|^2
=\|ca+x\|^2+\|y\|^2=\|x\|^2+\|cb+y\|^2 .
\]

For the energy of A, group the state as \(\Psi=(ca+x)\otimes b+a\otimes y\). The operator \(H_A\otimes1\) leaves the B factors alone, so the cross terms carry \(\langle b|y\rangle=0\) or its conjugate, and

\[
\mathcal E_{H_A\otimes1}(\Psi)=\mathcal E_{H_A}(ca+x)+\|y\|^2\,\mathcal E_{H_A}(a).
\]

For the energy of B, group it as \(\Psi=a\otimes(cb+y)+x\otimes b\). The cross terms now carry \(\langle a|x\rangle=0\) or its conjugate, and

\[
\mathcal E_{1\otimes H_B}(\Psi)=\mathcal E_{H_B}(cb+y)+\|x\|^2\,\mathcal E_{H_B}(b).
\]

The energy of the pair is the sum of these two expressions. While B is excited, A stays in its bare reference, and the reverse holds while A is excited.

```lean
variable [DecidableEq m] [DecidableEq n]

/-- For normalised references orthogonal to the excitations `x` and `y`, the squared norm and
the energy of a truncated CI state split into fragment contributions. -/
theorem ciState_split (HA : Matrix m m ℂ) (HB : Matrix n n ℂ) {a x : m → ℂ} {b y : n → ℂ}
    (ha : weight a = 1) (hb : weight b = 1) (c : ℂ)
    (hx : star a ⬝ᵥ x = 0) (hy : star b ⬝ᵥ y = 0) :
    (weight (ciState a b c x y) = weight (c • a + x) + weight y ∧
      weight (ciState a b c x y) = weight x + weight (c • b + y)) ∧
    energy (separated HA HB) (ciState a b c x y) =
      energy HA (c • a + x) + weight y * energy HA a +
        (energy HB (c • b + y) + weight x * energy HB b) := by
  have haa : star a ⬝ᵥ a = 1 := by rw [inner_self, ha, Complex.ofReal_one]
  have hbb : star b ⬝ᵥ b = 1 := by rw [inner_self, hb, Complex.ofReal_one]
  have hx' : star x ⬝ᵥ a = 0 := by rw [Matrix.star_dotProduct, hx, star_zero]
  have hy' : star y ⬝ᵥ b = 0 := by rw [Matrix.star_dotProduct, hy, star_zero]
  -- overlaps of product states factorise
  have ov : ∀ (u v : m → ℂ) (w z : n → ℂ),
      star (tensor u w) ⬝ᵥ tensor v z = (star u ⬝ᵥ v) * (star w ⬝ᵥ z) := by
    intro u v w z
    simp only [dotProduct, tensor, Pi.star_apply, Fintype.sum_prod_type,
      Finset.sum_mul_sum, star_mul']
    exact Finset.sum_congr rfl fun i _ => Finset.sum_congr rfl fun j _ => by ring
  -- each Hamiltonian acts on its own fragment
  have act : ∀ (u : m → ℂ) (w : n → ℂ),
      separated HA HB *ᵥ tensor u w = tensor (HA *ᵥ u) w + tensor u (HB *ᵥ w) := by
    intro u w
    ext ⟨i, k⟩
    have h1 : ∑ l, (1 : Matrix n n ℂ) k l * w l = w k := congrFun (one_mulVec w) k
    have h2 : ∑ j, (1 : Matrix m m ℂ) i j * u j = u i := congrFun (one_mulVec u) i
    change ∑ p : m × n, (HA i p.1 * (1 : Matrix n n ℂ) k p.2 +
      (1 : Matrix m m ℂ) i p.1 * HB k p.2) * (u p.1 * w p.2) =
      (∑ j, HA i j * u j) * w k + u i * ∑ l, HB k l * w l
    rw [← h1, ← h2, Finset.sum_mul_sum, Finset.sum_mul_sum, Fintype.sum_prod_type,
      ← Finset.sum_add_distrib]
    refine Finset.sum_congr rfl fun j _ => ?_
    rw [← Finset.sum_add_distrib]
    exact Finset.sum_congr rfl fun l _ => by ring
  constructor
  · constructor <;>
    · apply Complex.ofReal_injective
      simp only [Complex.ofReal_add, ← inner_self, ciState, star_add, star_smul,
        add_dotProduct, dotProduct_add, smul_dotProduct, dotProduct_smul, smul_eq_mul, ov,
        haa, hbb, hx, hy, hx', hy']
      ring
  · simp only [energy, ← Complex.re_ofReal_mul, ← Complex.add_re, ← inner_self]
    refine congrArg Complex.re ?_
    simp only [ciState, mulVec_add, mulVec_smul, act, star_add, star_smul, add_dotProduct,
      dotProduct_add, smul_dotProduct, dotProduct_smul, smul_eq_mul, ov, haa, hbb, hx, hy,
      hx', hy']
    ring
```

Two auxiliary facts carry the calculation. `ov` is the factorisation \(\langle u\otimes w|v\otimes z\rangle=\langle u|v\rangle\langle w|z\rangle\), and `act` is the rule \(H(u\otimes w)=(H_Au)\otimes w+u\otimes(H_Bw)\). The `simp only` calls then expand the inner products and insert the orthogonality relations, and `ring` compares the remaining terms.

## The strict inequality

Let \(E_A\) and \(E_B\) be the fragment ground energies, and let \(\Psi\neq0\) attain the ground energy \(E\) of the pair in the truncated space. The vectors \(ca+x\) and \(cb+y\) lie in the fragment spaces, so their energies are at least \(E_A\|ca+x\|^2\) and \(E_B\|cb+y\|^2\). Inserting these bounds into the split energy, and using the two forms of \(\|\Psi\|^2\), gives

\[
(E-E_A-E_B)\|\Psi\|^2\ \ge\ \|y\|^2\bigl(\mathcal E_{H_A}(a)-E_A\bigr)+\|x\|^2\bigl(\mathcal E_{H_B}(b)-E_B\bigr).
\]

Both brackets are positive by the result on the reference. If \(x\) or \(y\) is nonzero, the right-hand side is positive. If both vanish, then \(\Psi=c\,a\otimes b\) with \(c\neq0\), and directly

\[
E\|\Psi\|^2=|c|^2\bigl(\mathcal E_{H_A}(a)+\mathcal E_{H_B}(b)\bigr)>(E_A+E_B)\|\Psi\|^2 .
\]

Dividing by \(\|\Psi\|^2>0\) gives \(E_A+E_B<E\) in every case.

```lean
/-- CI without simultaneous excitations underbinds separated fragments: if the excitation spaces are
orthogonal to the normalised references and both nondegenerate fragment ground states have nonzero
excited parts, the ground energy in `ciSpace` strictly exceeds the sum of the fragment ground
energies. -/
theorem truncated_ci_underbinds {HA : Matrix m m ℂ} {HB : Matrix n n ℂ}
    {a x₀ : m → ℂ} {b y₀ : n → ℂ} {X : Submodule ℂ (m → ℂ)} {Y : Submodule ℂ (n → ℂ)}
    {α β : ℂ} {EA EB E : ℝ} (ha : weight a = 1) (hb : weight b = 1)
    (hX : ∀ z ∈ X, star a ⬝ᵥ z = 0) (hY : ∀ z ∈ Y, star b ⬝ᵥ z = 0)
    (hx₀ : x₀ ∈ X) (hx₀' : x₀ ≠ 0) (hy₀ : y₀ ∈ Y) (hy₀' : y₀ ≠ 0)
    (hEA : IsNondegenerateGround HA (fragmentSpace a X) EA (α • a + x₀))
    (hEB : IsNondegenerateGround HB (fragmentSpace b Y) EB (β • b + y₀))
    (hE : IsGroundEnergy (separated HA HB) (ciSpace a b X Y) E) : EA + EB < E := by
  have hA := reference_above_ground ha hX hx₀ hx₀' hEA
  have hB := reference_above_ground hb hY hy₀ hy₀' hEB
  obtain ⟨-, _, ⟨c, x, hx, y, hy, rfl⟩, h0, he⟩ := hE
  obtain ⟨⟨w1, w2⟩, e⟩ := ciState_split HA HB ha hb c (hX x hx) (hY y hy)
  have hW := weight_pos h0
  have bA := hEA.1.1 _ ⟨c, x, hx, rfl⟩
  have bB := hEB.1.1 _ ⟨c, y, hy, rfl⟩
  have sA : EA * weight (ciState a b c x y) =
      EA * weight (c • a + x) + weight y * EA := by rw [w1]; ring
  have sB : EB * weight (ciState a b c x y) =
      EB * weight (c • b + y) + weight x * EB := by rw [w2]; ring
  have px : 0 ≤ weight x := Finset.sum_nonneg fun _ _ => Complex.normSq_nonneg _
  have py : 0 ≤ weight y := Finset.sum_nonneg fun _ _ => Complex.normSq_nonneg _
  have gA := mul_le_mul_of_nonneg_left hA.le py
  have gB := mul_le_mul_of_nonneg_left hB.le px
  have key : (EA + EB) * weight (ciState a b c x y) < E * weight (ciState a b c x y) := by
    by_cases hx0 : x = 0
    · by_cases hy0 : y = 0
      · -- without excitations only the bare reference remains
        have s : EA * weight (c • a + x) < energy HA (c • a + x) := by
          have w0 : weight y = 0 := by simp [hy0, weight]
          rw [w1, w0, add_zero, hx0, add_zero, (scaling HA c a).2, ha, mul_one] at hW
          rw [hx0, add_zero, (scaling HA c a).1, (scaling HA c a).2, ha]
          linarith [mul_lt_mul_of_pos_left hA hW]
        linarith
      · linarith [mul_lt_mul_of_pos_left hA (weight_pos hy0)]
    · linarith [mul_lt_mul_of_pos_left hB (weight_pos hx0)]
  exact lt_of_mul_lt_mul_right key hW.le

end

end TruncatedCISizeConsistency
```

The theorem reads as follows. The references are normalised (`ha`, `hb`) and orthogonal to all of their excitations (`hX`, `hY`). The fragments have nondegenerate ground states `α • a + x₀` and `β • b + y₀` with energies `EA` and `EB` (`hEA`, `hEB`), and the excited parts `x₀` and `y₀` are nonzero. If `E` is the ground energy of the pair in the truncated space (`hE`), then `EA + EB < E`. The ground states need not be normalised; the normalised share of the excitations in A is \(\|x_0\|^2/(|\alpha|^2+\|x_0\|^2)\), which may be any positive value up to one.

That the minimum `E` exists is part of the hypothesis `hE`. In finite dimension it follows from the compactness of the unit sphere in the truncated space, an argument left to the reader.

In the proof, `bA` and `bB` are the variational bounds on the fragment vectors, while `gA` and `gB` are the nonnegative contributions of the two brackets. The inequality `key` is the one multiplied by \(\|\Psi\|^2\), and its `by_cases` steps separate the bare reference from states with an excitation. For the bare reference, `s` uses strictness in fragment A alone, which is enough.

In the language of electronic structure this is a failure of size consistency, shown here for a tensor-product model of two finite, non-interacting fragments: an interaction energy computed as \(E-E_A-E_B\) comes out positive although the fragments exert no force on each other.

```lean
#print axioms TruncatedCISizeConsistency.truncated_ci_underbinds
```

```
'TruncatedCISizeConsistency.truncated_ci_underbinds' depends on axioms: [propext, Classical.choice, Quot.sound]
```
